import Mathlib

/-!
# Optical absorption of a small on-site bipolaron: energy surfaces and mean phonon number

Two neighbouring metal sites in an oxide each have one orbital and one harmonic vibration, coupled linearly to the site's electron number. The vibrational frequency is the same in every charge state, and electron transfer is left out of the energies. Light moves one electron to the empty neighbour: (2,0) → (1,1) for the bipolaron, (1,0) → (0,1) for the single polaron.

g is the dimensionless coupling, w the vibrational quantum ħω, and u the repulsion of two electrons on one site. x1 and x2 are the dimensionless vibrational coordinates (b + b†)/√2 of the sites; V20 and V11 are the potential energies of (2,0) and (1,1). For the phonon statistics, s = 2g² is the mean phonon number at zero temperature, nu the thermal occupation of a vibration, and la the variable of the cumulant generating function.
-/

open Real

namespace OpticalAbsorptionOfASmallOn

/-- The cumulant generating function of the net number of phonons created has derivative s with respect to la at la = 0. This is the mean net phonon number, and it does not depend on the thermal occupation nu. -/
theorem deriv_phonon_cumulant_generating_function_at_zero (s nu : ℝ) (hs : 0 < s) (hnu : 0 < nu) :
    deriv (fun la ↦ s * ((nu + 1) * (exp la - 1) + nu * (exp (-la) - 1))) 0 = s := by
  have hder : HasDerivAt (fun la ↦ s * ((nu + 1) * (exp la - 1) + nu * (exp (-la) - 1))) _ 0 :=
    ((((hasDerivAt_id' _).exp.sub_const 1).const_mul (nu + 1)).fun_add (((hasDerivAt_id' _).fun_neg.exp.sub_const 1).const_mul nu)).const_mul s
  rw [hder.deriv]
  norm_num

/-- The potential energy of (1,1) at its minimum (√2 g, √2 g) minus that of (2,0) at its minimum (2√2 g, 0) is 2g²w − u. -/
theorem bipolaron_energy_difference_between_minima (g w u : ℝ) (hg : 0 < g) (hw : 0 < w) (hu : 0 < u) :
    w * ((√2 * g) ^ 2 + (√2 * g) ^ 2) / 2 - √2 * g * w * (√2 * g + √2 * g) - (w * ((2 * √2 * g) ^ 2 + 0 ^ 2) / 2 - 2 * √2 * g * w * (2 * √2 * g) + u) = 2 * g ^ 2 * w - u := by
  field_simp
  rw [Real.sq_sqrt (by positivity)]
  ring

/-- At equal coordinates, the potential energy of (1,1) minus that of (2,0) is √2 g w (x1 − x2) − u. -/
theorem bipolaron_vertical_gap_linear_in_coordinates (g w u x1 x2 V11 V20 : ℝ) (hg : 0 < g) (hw : 0 < w) (hu : 0 < u)
    (eV11 : V11 = w * (x1 ^ 2 + x2 ^ 2) / 2 - √2 * g * w * (x1 + x2))
    (eV20 : V20 = w * (x1 ^ 2 + x2 ^ 2) / 2 - 2 * √2 * g * w * x1 + u) :
    V11 - V20 = √2 * g * w * (x1 - x2) - u := by
  subst eV20 eV11
  ring

/-- At the minimum (2√2 g, 0) of the (2,0) surface, the vertical gap from (2,0) to (1,1) is 4g²w − u. -/
theorem bipolaron_vertical_gap_at_initial_minimum (g w u : ℝ) (hg : 0 < g) (hw : 0 < w) (hu : 0 < u) :
    w * ((2 * √2 * g) ^ 2 + 0 ^ 2) / 2 - √2 * g * w * (2 * √2 * g + 0) - (w * ((2 * √2 * g) ^ 2 + 0 ^ 2) / 2 - 2 * √2 * g * w * (2 * √2 * g) + u) = 4 * g ^ 2 * w - u := by
  grind

/-- For the single polaron, the vertical gap from (1,0) to (0,1) at the minimum (√2 g, 0) of the (1,0) surface is 2g²w. -/
theorem polaron_vertical_gap_at_initial_minimum (g w : ℝ) (hg : 0 < g) (hw : 0 < w) :
    w * ((√2 * g) ^ 2 + 0 ^ 2) / 2 - √2 * g * w * 0 - (w * ((√2 * g) ^ 2 + 0 ^ 2) / 2 - √2 * g * w * (√2 * g)) = 2 * g ^ 2 * w := by
  field_simp
  rw [Real.sq_sqrt (by positivity)]
  ring

end OpticalAbsorptionOfASmallOn
